import Mathlib

/-!
# The barrier for void nucleation at a copper/silicon nitride interface

A void forms in copper beneath flat, rigid silicon nitride. The copper is a continuum with isotropic surface energy g, under constant hydrostatic tension s>0. The work of adhesion is w = g+γs−γi, where γs and γi are the energies per area of bare and copper-covered nitride; the model assumes 0<w<2g. The void is a spherical cap with height hh, radius of curvature r, volume v = π·hh²(3r−hh)/3 and contact angle t, measured inside the void. Its free energy is ΔG = −s·v+g·A+(w−g)·B, with A the curved area and B the area of bared nitride. Minimizing at fixed volume gives Young's condition, hh/r = 1−cos t = w/g. Among such caps, ΔG peaks at the critical void, with r = 2g/s and hh = 2w/s. The peak value is the barrier ΔG*.
-/

open Real

namespace TheBarrierForVoidNucleationAt

/-- The base area of the cap, B = π(r² − (r − hh)²), equals 2v/hh − π·hh²/3, where v is the volume of the cap. -/
theorem bared_area_from_volume_and_height (hh r : ℝ) (hhh : 0 < hh) (hr : 0 < r) :
    π * (r ^ 2 - (r - hh) ^ 2) = 2 * (π * hh ^ 2 * (3 * r - hh) / 3) / hh - π * hh ^ 2 / 3 := by
  field_simp
  ring

/-- The curved area of the cap, A = 2π·r·hh, equals its base area B plus π·hh². -/
theorem curved_area_eq_bared_area_add_pi_height_sq (hh r : ℝ) (hhh : 0 < hh) (hr : 0 < r) :
    2 * π * r * hh = π * (r ^ 2 - (r - hh) ^ 2) + π * hh ^ 2 := by
  ring

/-- With both areas written in terms of volume and height, the surface terms g·A + (w − g)·B equal 2w·v/hh + π(3g − w)·hh²/3. -/
theorem surface_terms_from_volume_and_height (g w hh v : ℝ) (hg : 0 < g) (hw : 0 < w) (hhh : 0 < hh) (hv : 0 < v) :
    g * (2 * v / hh - π * hh ^ 2 / 3 + π * hh ^ 2) + (w - g) * (2 * v / hh - π * hh ^ 2 / 3) = 2 * w * v / hh + π * (3 * g - w) * hh ^ 2 / 3 := by
  ring

/-- A cap that meets Young's condition, r = g·hh/w, has volume π(3g − w)·hh³/(3w). -/
theorem cap_volume_at_young_angle (g w hh : ℝ) (hg : 0 < g) (hw : 0 < w) (hhh : 0 < hh) :
    π * hh ^ 2 * (3 * (g * hh / w) - hh) / 3 = π * (3 * g - w) * hh ^ 3 / (3 * w) := by
  field_simp

/-- With the volume of a cap that meets Young's condition inserted, the free energy becomes π(3g − w)·(hh² − s·hh³/(3w)). -/
theorem free_energy_at_young_angle (g w s hh : ℝ) (hg : 0 < g) (hw : 0 < w) (hs : 0 < s) (hhh : 0 < hh) :
    (-s) * (π * (3 * g - w) * hh ^ 3 / (3 * w)) + 2 * w * (π * (3 * g - w) * hh ^ 3 / (3 * w)) / hh + π * (3 * g - w) * hh ^ 2 / 3 = π * (3 * g - w) * (hh ^ 2 - s * hh ^ 3 / (3 * w)) := by
  field_simp
  ring

/-- The two competing terms in the free energy at Young's angle, hh² and s·hh³/(3w), have equal derivatives with respect to hh at the critical height hh = 2w/s. -/
theorem free_energy_terms_have_equal_slopes_at_critical_height (w s : ℝ) (hw : 0 < w) (hs : 0 < s) :
    deriv (fun hh ↦ hh ^ 2) (2 * w / s) = deriv (fun hh ↦ s * hh ^ 3 / (3 * w)) (2 * w / s) := by
  have hder1 : HasDerivAt (fun hh ↦ hh ^ 2) _ (2 * w / s) :=
    (hasDerivAt_id' _).fun_pow 2
  have hder2 : HasDerivAt (fun hh ↦ s * hh ^ 3 / (3 * w)) _ (2 * w / s) :=
    (((hasDerivAt_id' _).fun_pow 3).const_mul s).div_const (3 * w)
  rw [hder1.deriv, hder2.deriv]
  grind

/-- At the critical height hh = 2w/s, the free energy of a cap at Young's angle takes the value ΔG* = 4πw²(3g − w)/(3s²). -/
theorem free_energy_at_critical_height (g w s : ℝ) (hg : 0 < g) (hw : 0 < w) (hs : 0 < s) :
    π * (3 * g - w) * ((2 * w / s) ^ 2 - s * (2 * w / s) ^ 3 / (3 * w)) = 4 * π * w ^ 2 * (3 * g - w) / (3 * s ^ 2) := by
  field_simp
  ring

/-- With w = g(1 − cos t), the barrier equals 16πg³/(3s²) times the shape factor (2 + cos t)(1 − cos t)²/4. -/
theorem barrier_in_terms_of_contact_angle (g s t : ℝ) (hg : 0 < g) (hs : 0 < s) (ht : 0 < t) :
    4 * π * (g * (1 - cos t)) ^ 2 * (3 * g - g * (1 - cos t)) / (3 * s ^ 2) = 16 * π * g ^ 3 / (3 * s ^ 2) * (2 + cos t) * (1 - cos t) ^ 2 / 4 := by
  ring

/-- At fixed g and w, the derivative of the barrier with respect to the tension s is minus the volume of the critical void. -/
theorem barrier_deriv_tension_eq_neg_critical_volume (g w s : ℝ) (hg : 0 < g) (hw : 0 < w) (hs : 0 < s) :
    deriv (fun s ↦ 4 * π * w ^ 2 * (3 * g - w) / (3 * s ^ 2)) s = (-π) * (2 * w / s) ^ 2 * (3 * (2 * g / s) - 2 * w / s) / 3 := by
  have hder : HasDerivAt (fun s ↦ 4 * π * w ^ 2 * (3 * g - w) / (3 * s ^ 2)) _ s :=
    (hasDerivAt_const _ (4 * π * w ^ 2 * (3 * g - w))).fun_div (((hasDerivAt_id' _).fun_pow 2).const_mul 3) (by positivity)
  rw [hder.deriv]
  field_simp
  ring

/-- The barrier equals half the tension times the volume of the critical void. -/
theorem barrier_eq_half_tension_mul_critical_volume (g w s : ℝ) (hg : 0 < g) (hw : 0 < w) (hs : 0 < s) :
    4 * π * w ^ 2 * (3 * g - w) / (3 * s ^ 2) = s / 2 * π * (2 * w / s) ^ 2 * (3 * (2 * g / s) - 2 * w / s) / 3 := by
  field_simp
  ring

/-- At fixed g and s, the derivative of the barrier with respect to the work of adhesion w is the area of nitride bared by the critical void. -/
theorem barrier_deriv_adhesion_eq_critical_bared_area (g w s : ℝ) (hg : 0 < g) (hw : 0 < w) (hs : 0 < s) :
    deriv (fun w ↦ 4 * π * w ^ 2 * (3 * g - w) / (3 * s ^ 2)) w = π * ((2 * g / s) ^ 2 - (2 * g / s - 2 * w / s) ^ 2) := by
  have hder : HasDerivAt (fun w ↦ 4 * π * w ^ 2 * (3 * g - w) / (3 * s ^ 2)) _ w :=
    ((((hasDerivAt_id' _).fun_pow 2).const_mul (4 * π)).fun_mul ((hasDerivAt_id' _).const_sub (3 * g))).div_const (3 * s ^ 2)
  rw [hder.deriv]
  ring

/-- At fixed g and s, the derivative of the barrier with respect to the work of adhesion w equals 4πw(2g − w)/s². -/
theorem barrier_deriv_adhesion_closed_form (g w s : ℝ) (hg : 0 < g) (hw : 0 < w) (hs : 0 < s) :
    deriv (fun w ↦ 4 * π * w ^ 2 * (3 * g - w) / (3 * s ^ 2)) w = 4 * π * w * (2 * g - w) / s ^ 2 := by
  have hder : HasDerivAt (fun w ↦ 4 * π * w ^ 2 * (3 * g - w) / (3 * s ^ 2)) _ w :=
    ((((hasDerivAt_id' _).fun_pow 2).const_mul (4 * π)).fun_mul ((hasDerivAt_id' _).const_sub (3 * g))).div_const (3 * s ^ 2)
  rw [hder.deriv]
  ring

end TheBarrierForVoidNucleationAt
